import Mathlib

/-!
# Magnetic moment per screening electron at a gated ferromagnetic surface

A gate field induces screening charge in a ferromagnetic metal at depths z > 0. Its two spin bands shift rigidly and locally at a common electrochemical potential. Du and Dd are their constant Fermi-level densities of states per volume (up: moment parallel to the magnetisation); Dt and Dq denote their sum, Pq the polarisation (Du − Dd)/(Du + Dd). xn and xm are the sum and difference (up minus down) of the induced electron densities δn↑, δn↓. With exchange constant Jx, the energy density is w = δn↑²/(2Du) + δn↓²/(2Dd) − Jx·xm²/2. etaS is the equilibrium moment per added electron, xm/xn, in Bohr magnetons. Ef is the outward field in the vacuum, q the elementary charge, ep the vacuum permittivity, lam the screening length, phiS the electrostatic potential at depth z, and chiS the response coefficient in xn = chiS·q·phiS.
-/

open Real

namespace MagneticMomentPerScreeningElectronAt

/-- At fixed induced electron density xn, the derivative of the band and exchange energy density w with respect to the induced spin density xm is (xn + xm)/(4·Du) − (xn − xm)/(4·Dd) − Jx·xm. -/
theorem energy_derivative_in_spin_density (Du Dd Jx xn xm : ℝ) (hDu : 0 < Du) (hDd : 0 < Dd) (hJx : 0 < Jx) :
    deriv (fun xm ↦ ((xn + xm) / 2) ^ 2 / (2 * Du) + ((xn - xm) / 2) ^ 2 / (2 * Dd) - Jx * ((xn + xm) / 2 - (xn - xm) / 2) ^ 2 / 2) xm = (xn + xm) / (4 * Du) - (xn - xm) / (4 * Dd) - Jx * xm := by
  have hder : HasDerivAt (fun xm ↦ ((xn + xm) / 2) ^ 2 / (2 * Du) + ((xn - xm) / 2) ^ 2 / (2 * Dd) - Jx * ((xn + xm) / 2 - (xn - xm) / 2) ^ 2 / 2) _ xm :=
    ((((((hasDerivAt_id' _).const_add xn).div_const 2).fun_pow 2).div_const (2 * Du)).fun_add (((((hasDerivAt_id' _).const_sub xn).div_const 2).fun_pow 2).div_const (2 * Dd))).fun_sub (((((((hasDerivAt_id' _).const_add xn).div_const 2).fun_sub (((hasDerivAt_id' _).const_sub xn).div_const 2)).fun_pow 2).const_mul Jx).div_const 2)
  rw [hder.deriv]
  ring

/-- The derivative of the energy density w with respect to xm at fixed xn, multiplied by 4·Du·Dd, equals (Dt − 4·Jx·Du·Dd)·xm − (Du − Dd)·xn. -/
theorem scaled_energy_derivative_linear_in_densities (Du Dd Jx xn xm Dt : ℝ) (hDu : 0 < Du) (hDd : 0 < Dd) (hJx : 0 < Jx) (eDt : Dt = Du + Dd) :
    4 * Du * Dd * deriv (fun xm ↦ ((xn + xm) / 2) ^ 2 / (2 * Du) + ((xn - xm) / 2) ^ 2 / (2 * Dd) - Jx * ((xn + xm) / 2 - (xn - xm) / 2) ^ 2 / 2) xm = (Dt - 4 * Jx * Du * Dd) * xm - (Du - Dd) * xn := by
  subst eDt
  have hder : HasDerivAt (fun xm ↦ ((xn + xm) / 2) ^ 2 / (2 * Du) + ((xn - xm) / 2) ^ 2 / (2 * Dd) - Jx * ((xn + xm) / 2 - (xn - xm) / 2) ^ 2 / 2) _ xm :=
    ((((((hasDerivAt_id' _).const_add xn).div_const 2).fun_pow 2).div_const (2 * Du)).fun_add (((((hasDerivAt_id' _).const_sub xn).div_const 2).fun_pow 2).div_const (2 * Dd))).fun_sub (((((((hasDerivAt_id' _).const_add xn).div_const 2).fun_sub (((hasDerivAt_id' _).const_sub xn).div_const 2)).fun_pow 2).const_mul Jx).div_const 2)
  rw [hder.deriv]
  field_simp
  ring

/-- For a positive outward field, the potential phiS = −Ef·lam·exp(−z/lam) and the response coefficient chiS = ep/(q²·lam²) give the induced electron density chiS·q·phiS = −ep·Ef·exp(−z/lam)/(q·lam). -/
theorem screening_density_from_exponential_potential (lam z Ef q ep chiS phiS : ℝ) (hlam : 0 < lam) (hz : 0 < z) (hEf : 0 < Ef) (hq : 0 < q)
    (hep : 0 < ep) (echiS : chiS = ep / (q ^ 2 * lam ^ 2))
    (ephiS : phiS = (-Ef) * lam * exp ((-z) / lam)) :
    chiS * q * phiS = (-ep) * Ef * exp ((-z) / lam) / (q * lam) := by
  subst ephiS echiS
  field_simp

/-- With the densities of states written as Du = Dq·(1 + Pq)/2 and Dd = Dq·(1 − Pq)/2, the moment per screening electron in Bohr magnetons, (Du − Dd)/(Du + Dd − 4·Jx·Du·Dd), equals Pq/(1 − Jx·Dq·(1 − Pq²)), for positive polarisation and nonzero denominators. -/
theorem moment_per_electron_in_terms_of_polarisation (Jx Dq Pq : ℝ) (hJx : 0 < Jx) (hDq : 0 < Dq) (hPq : 0 < Pq)
    (hne : Dq * (1 + Pq) / 2 + Dq * (1 - Pq) / 2 - 4 * Jx * (Dq * (1 + Pq) / 2) * (Dq * (1 - Pq) / 2) ≠ 0)
    (hne1 : 1 - Jx * Dq * (1 - Pq ^ 2) ≠ 0) :
    (Dq * (1 + Pq) / 2 - Dq * (1 - Pq) / 2) / (Dq * (1 + Pq) / 2 + Dq * (1 - Pq) / 2 - 4 * Jx * (Dq * (1 + Pq) / 2) * (Dq * (1 - Pq) / 2)) = Pq / (1 - Jx * Dq * (1 - Pq ^ 2)) := by
  grind

/-- With both bands conducting and a nonzero denominator, the moment per screening electron etaS = (Du − Dd)/(Dt − 4·Jx·Du·Dd) satisfies 1 − etaS² = 4·Du·Dd·(1 − 2·Jx·Du)·(1 − 2·Jx·Dd)/(Dt − 4·Jx·Du·Dd)². -/
theorem one_minus_moment_per_electron_squared_factorises (Du Dd Jx Dt etaS : ℝ) (hDu : 0 < Du) (hDd : 0 < Dd) (hJx : 0 < Jx)
    (hne : Dt - 4 * Jx * Du * Dd ≠ 0) (hne1 : (Dt - 4 * Jx * Du * Dd) ^ 2 ≠ 0)
    (eDt : Dt = Du + Dd) (eetaS : etaS = (Du - Dd) / (Dt - 4 * Jx * Du * Dd)) :
    1 - etaS ^ 2 = 4 * Du * Dd * (1 - 2 * Jx * Du) * (1 - 2 * Jx * Dd) / (Dt - 4 * Jx * Du * Dd) ^ 2 := by
  subst eetaS eDt
  grind

end MagneticMomentPerScreeningElectronAt
